import Mathlib

/-!
# Nuclear magnetic shielding of a 1s Dirac electron in a five-function model

A Dirac electron is bound in the 1s state to a fixed point nucleus of charge Ze carrying a magnetic dipole, in a uniform magnetic field (ħ = m = c = 1). Here z = Zα, and gz = √(1 − z²) is the ground-state energy. Second-order perturbation theory gives the shielding constant σ = α(4·Ss + 2·Sd)/9, where Ss and Sd are the radial sums over the s₁/₂ and d₃/₂ channels. The symbol ratio is σ divided by the Lamb term αz/3.

The model uses the ground state and two radial functions per channel. Dz is the overlap of the first, unnormalised s₁/₂ function with the dipole's source term. The two further s₁/₂ levels have energies gz − 1 + Rz and gz − 1 − Rz and contribute Sp and Sm, respectively, to Ss. The closed forms of these quantities are premises; the theorems verify the algebra combining them.
-/

open Real

namespace NuclearMagneticShieldingOfAS

/-- With Ss = z/2 + Dz, Dz = 2z³/(gz(2gz − 1)) and Sd = z(2 + gz)/(3(1 + gz)), the weighted sum (4·Ss + 2·Sd)/9, which is σ/α, equals z·ratio/3, where ratio = 2/3 + 8z²/(3gz(2gz − 1)) + 2(2 + gz)/(9(1 + gz)). -/
theorem channel_sums_combine_to_lamb_term_times_ratio (z gz Sd Dz Ss ratio : ℝ) (hz : 0 < z) (hne : 3 * (1 + gz) ≠ 0)
    (hne1 : gz * (2 * gz - 1) ≠ 0) (hne2 : 3 * gz * (2 * gz - 1) ≠ 0)
    (hne3 : 9 * (1 + gz) ≠ 0) (egz : gz = √(1 - z ^ 2))
    (eSd : Sd = z * (2 + gz) / (3 * (1 + gz))) (eDz : Dz = 2 * z ^ 3 / (gz * (2 * gz - 1)))
    (eSs : Ss = z / 2 + Dz)
    (eratio : ratio = 2 / 3 + 8 * z ^ 2 / (3 * gz * (2 * gz - 1)) + 2 * (2 + gz) / (9 * (1 + gz))) :
    (4 * Ss + 2 * Sd) / 9 = z * ratio / 3 := by
  subst eratio eSs eDz eSd egz
  field_simp
  ring

/-- With Rz = √(3 − 2gz), the given contributions Sp and Sm of the model's positive-energy and negative-energy s₁/₂ levels add up to the channel sum Ss = z/2 + Dz. -/
theorem s_level_contributions_add_to_s_channel_sum (z gz Dz Rz Sm Sp Ss : ℝ) (hz : 0 < z) (hne : gz * (2 * gz - 1) ≠ 0) (hne1 : 2 * Rz ≠ 0)
    (egz : gz = √(1 - z ^ 2)) (eDz : Dz = 2 * z ^ 3 / (gz * (2 * gz - 1)))
    (eRz : Rz = √(3 - 2 * gz)) (eSm : Sm = (2 - Rz) / (2 * Rz) * (z * (1 + Rz) / 2 - Dz))
    (eSp : Sp = (2 + Rz) / (2 * Rz) * (Dz + z * (Rz - 1) / 2)) (eSs : Ss = z / 2 + Dz) :
    Sp + Sm = Ss := by
  subst eSs eSp eSm eRz eDz egz
  grind

end NuclearMagneticShieldingOfAS
